import Mathlib

/-!
# Monolayer growth promoted by chains already grafted

Molecules from a vapour at constant pressure and temperature graft as chains onto a surface of equivalent sites. Each site holds at most one chain, and no chain leaves. An empty site with n filled neighbours is filled at the rate k(1 + gn), where k > 0 is the rate constant of a site without filled neighbours and g is the help from one neighbouring chain. Filled sites are randomly mixed. With z neighbours per site and the promotion constant Q = zg, the coverage x, the fraction of sites filled, follows the rate law dx/dt = k(1 − x)(1 + Qx). The surface is bare at time t = 0. Ex stands for the exponential exp(−(1 + Q)kt), and X = (1 − Ex)/(1 + Q·Ex) is the coverage at time t as a closed formula. The theorems take Q > 0.
-/

open Real

namespace MonolayerGrowthPromotedByChainsAlready

/-- The reciprocal of (1 − x)(1 + Qx), which appears when the variables of the rate law are separated, is the sum of 1/(1 − x) and Q/(1 + Qx), divided by 1 + Q. -/
theorem partial_fractions_of_reciprocal_rate_factors (x Q : ℝ) (hx : 0 < x) (hQ : 0 < Q) (hne : (1 - x) * (1 + Q * x) ≠ 0) (hne1 : 1 - x ≠ 0) :
    1 / ((1 - x) * (1 + Q * x)) = (1 / (1 - x) + Q / (1 + Q * x)) / (1 + Q) := by
  field_simp
  ring

/-- At every time t > 0, the time derivative of the coverage formula equals k(1 − X)(1 + QX), so the formula satisfies the rate law. -/
theorem coverage_formula_satisfies_rate_law (t k Q Ex X : ℝ) (ht : 0 < t) (hk : 0 < k) (hQ : 0 < Q)
    (eEx : Ex = exp ((-(1 + Q)) * k * t)) (eX : X = (1 - Ex) / (1 + Q * Ex)) :
    deriv (fun t ↦ (1 - exp ((-(1 + Q)) * k * t)) / (1 + Q * exp ((-(1 + Q)) * k * t))) t = k * (1 - X) * (1 + Q * X) := by
  subst eX eEx
  have hder : HasDerivAt (fun t ↦ (1 - exp ((-(1 + Q)) * k * t)) / (1 + Q * exp ((-(1 + Q)) * k * t))) _ t :=
    (((hasDerivAt_id' _).const_mul ((-(1 + Q)) * k)).exp.const_sub 1).fun_div ((((hasDerivAt_id' _).const_mul ((-(1 + Q)) * k)).exp.const_mul Q).const_add 1) (by positivity)
  rw [hder.deriv]
  field_simp
  ring

/-- At time zero the coverage formula gives the value 0, the bare surface. -/
theorem coverage_formula_zero_at_start (k Q : ℝ) (hk : 0 < k) (hQ : 0 < Q) :
    (1 - exp ((-(1 + Q)) * k * 0)) / (1 + Q * exp ((-(1 + Q)) * k * 0)) = 0 := by
  norm_num

/-- The fraction of sites still empty at time t, 1 − X, equals (1 + Q)·Ex/(1 + Q·Ex). -/
theorem uncovered_fraction_eq (t k Q Ex X : ℝ) (ht : 0 < t) (hk : 0 < k) (hQ : 0 < Q)
    (eEx : Ex = exp ((-(1 + Q)) * k * t)) (eX : X = (1 - Ex) / (1 + Q * Ex)) :
    1 - X = (1 + Q) * Ex / (1 + Q * Ex) := by
  subst eX eEx
  field_simp
  ring

end MonolayerGrowthPromotedByChainsAlready
